import Mathlib

/-!
# Ripple instability of a crystallisation front in a film without heat loss

A crystallisation front crosses an amorphous film without heat loss. Its speed V depends only on the front temperature; both phases share heat capacity and thermal diffusivity D. The straight front has speed v and temperature T; g is the adiabatic temperature rise (latent heat over heat capacity), and Z = g·V′(T)/V(T). A ripple exp(iky+ωt) along the front, with length unit D/v and time unit D/v², obeys the dispersion relation √(M+2w) = Z(1+w)/(Z+w), where M = 1+4k² and w = 2ω. The theorems take w real and positive. Squaring gives the equation cubic = 2w³ + a2·w² + a1·w + a0 = 0. For k > 0, the Routh–Hurwitz criterion gives stability when F1 = M²+3MZ+Z−MZ² is positive. For Arrhenius growth, V ∝ exp(−b/T), b is the activation energy divided by Boltzmann's constant.
-/

open Real

namespace RippleInstabilityOfACrystallisationFront

/-- The difference of the two sides of the squared dispersion relation, (M + 2w)(Z + w)² − Z²(1 + w)², equals the cubic 2w³ + a2·w² + a1·w + a0 with a2 = M + 4Z − Z², a1 = 2MZ and a0 = (M − 1)Z². -/
theorem squared_dispersion_relation_expands_to_cubic (Z w M a0 a1 a2 cubic : ℝ) (hZ : 0 < Z) (hw : 0 < w) (hM : 0 < M)
    (ea0 : a0 = (M - 1) * Z ^ 2) (ea1 : a1 = 2 * M * Z) (ea2 : a2 = M + 4 * Z - Z ^ 2)
    (ecubic : cubic = 2 * w ^ 3 + a2 * w ^ 2 + a1 * w + a0) :
    (M + 2 * w) * (Z + w) ^ 2 - Z ^ 2 * (1 + w) ^ 2 = cubic := by
  subst ecubic ea2 ea1 ea0
  ring

/-- For M = 2, that is scaled wavenumber k = 1/2, the cubic factorises as (w + 1)(2w² − Z(Z − 4)w + Z²). -/
theorem cubic_factorises_at_wavenumber_half (Z w : ℝ) (hZ : 0 < Z) (hw : 0 < w) :
    2 * w ^ 3 + (2 + 4 * Z - Z ^ 2) * w ^ 2 + 2 * 2 * Z * w + (2 - 1) * Z ^ 2 = (w + 1) * (2 * w ^ 2 - Z * (Z - 4) * w + Z ^ 2) := by
  ring

/-- For M = 1, that is a disturbance with k = 0 that keeps the front straight, the cubic factorises as w(2w² + (1 + 4Z − Z²)w + 2Z). -/
theorem cubic_factorises_for_straight_front (Z w : ℝ) (hZ : 0 < Z) (hw : 0 < w) :
    2 * w ^ 3 + (1 + 4 * Z - Z ^ 2) * w ^ 2 + 2 * 1 * Z * w + (1 - 1) * Z ^ 2 = w * (2 * w ^ 2 + (1 + 4 * Z - Z ^ 2) * w + 2 * Z) := by
  ring

/-- The discriminant (Z(Z − 3))² − 4Z of the stability function, read as the quadratic M² − Z(Z − 3)M + Z in M, equals Z(Z − 1)²(Z − 4). -/
theorem stability_function_discriminant_factorises (Z : ℝ) (hZ : 0 < Z) :
    (Z * (Z - 3)) ^ 2 - 4 * Z = Z * (Z - 1) ^ 2 * (Z - 4) := by
  ring

/-- For a front speed proportional to exp(−b/T), the temperature sensitivity Z = g·V′(T)/V(T) equals g·b/T². -/
theorem temperature_sensitivity_for_arrhenius_growth (b T g : ℝ) (hb : 0 < b) (hT : 0 < T) (hg : 0 < g) :
    g * deriv (fun T ↦ exp ((-b) / T)) T / exp ((-b) / T) = g * b / T ^ 2 := by
  have hder : HasDerivAt (fun T ↦ exp ((-b) / T)) _ T :=
    ((hasDerivAt_const _ (-b)).fun_div (hasDerivAt_id' _) (by positivity)).exp
  rw [hder.deriv]
  field_simp
  ring

end RippleInstabilityOfACrystallisationFront
